import Mathlib

/-!
# Steady-state excited population in coherent population trapping

Two laser fields couple two ground levels to one excited level of a closed system, with the rotating-wave approximation, Markovian relaxation and zero mean detuning. Frequencies are angular. O1 and O2 are the Rabi frequencies, de is the two-photon detuning, and g12 and go are the damping rates of the ground and optical coherences. The pumping parameter sx is defined by 1/sx = 2·go·(Γ₁/O1² + Γ₂/O2²), where Γ₁ and Γ₂ are the decay rates into the ground levels. With Osq = O1² + O2², Ps = Osq/(4·go) is the light-induced damping of the ground coherence at de = 0, and ws = g12 + Ps is its total damping there. Fs is a dimensionless line-shape factor, etas and epss are dimensionless correction terms, and rfull is the steady-state excited population. Their formulas enter as hypotheses.
-/

open Real

namespace SteadyStateExcitedPopulationInCoherent

/-- With nonzero denominators, the closed formula for the excited population satisfies the balance of decay and absorption, rfull = sx·Fs·(1 − 3·rfull). Here 1 − 3·rfull is the sum of the ground populations minus twice the excited population. -/
theorem excited_population_satisfies_balance_equation (O1 O2 g12 go sx de Osq Ps etas ws Fs rfull : ℝ) (hO1 : 0 < O1) (hO2 : 0 < O2)
    (hg12 : 0 < g12) (hgo : 0 < go) (hsx : 0 < sx) (hne : ws ^ 2 + (1 + etas) * de ^ 2 ≠ 0)
    (hne1 : ws ^ 2 + (1 + etas) * de ^ 2 + 3 * sx * (de ^ 2 + g12 * ws) ≠ 0)
    (eOsq : Osq = O1 ^ 2 + O2 ^ 2) (ePs : Ps = Osq / (4 * go))
    (eetas : etas = (-Ps) / go + (g12 ^ 2 + de ^ 2) / (4 * go ^ 2)) (ews : ws = g12 + Ps)
    (eFs : Fs = (de ^ 2 + g12 * ws) / (ws ^ 2 + (1 + etas) * de ^ 2))
    (erfull : rfull = sx * (de ^ 2 + g12 * ws) / (ws ^ 2 + (1 + etas) * de ^ 2 + 3 * sx * (de ^ 2 + g12 * ws))) :
    rfull = sx * Fs * (1 - 3 * rfull) := by
  subst erfull eFs ews eetas ePs eOsq
  grind

/-- With nonzero denominators, the closed formula for the excited population equals exactly the Lorentzian dip 1 − Ps·ws/(de² + ws²) times the prefactor sx/(1 + epss), where epss depends on the two-photon detuning. -/
theorem excited_population_eq_prefactor_mul_lorentzian_dip (O1 O2 g12 go sx de Osq Ps etas ws epss rfull : ℝ) (hO1 : 0 < O1) (hO2 : 0 < O2)
    (hg12 : 0 < g12) (hgo : 0 < go) (hsx : 0 < sx) (hne : de ^ 2 + ws ^ 2 ≠ 0)
    (hne1 : ws ^ 2 + (1 + etas) * de ^ 2 + 3 * sx * (de ^ 2 + g12 * ws) ≠ 0)
    (hne2 : 1 + epss ≠ 0) (eOsq : Osq = O1 ^ 2 + O2 ^ 2) (ePs : Ps = Osq / (4 * go))
    (eetas : etas = (-Ps) / go + (g12 ^ 2 + de ^ 2) / (4 * go ^ 2)) (ews : ws = g12 + Ps)
    (eepss : epss = (etas * de ^ 2 + 3 * sx * (de ^ 2 + g12 * ws)) / (de ^ 2 + ws ^ 2))
    (erfull : rfull = sx * (de ^ 2 + g12 * ws) / (ws ^ 2 + (1 + etas) * de ^ 2 + 3 * sx * (de ^ 2 + g12 * ws))) :
    rfull = sx / (1 + epss) * (1 - Ps * ws / (de ^ 2 + ws ^ 2)) := by
  subst erfull eepss ews eetas ePs eOsq
  field_simp
  ring

end SteadyStateExcitedPopulationInCoherent
